import Mathlib

/-!
# The JWKB Coulomb phase: deflection function and algebra for the correction to Stirling's form

Two point charges scatter nonrelativistically through a pure Coulomb potential with Sommerfeld parameter n (positive for repulsion). Partial wave l has the exact phase Im ln Γ(z+½), where z = lam+i·n and lam = l+½, treated as continuous in derivatives. Langer's form of the JWKB approximation gives the phase (n/2)·ln(lam²+n²) + lam·arctan(n/lam) − n, the imaginary part of Stirling's form of ln Γ(z+½). By Binet's second formula and Legendre's duplication formula, the correction to Stirling's form combines two integrals of arctan(u/z) over u > 0, whose weights depend on xx = exp(2πu). To estimate this correction, arctan(u/z) is written as the integral of z/(z²+t²) over t from 0 to u. The symbol zz takes the place of the complex z, but is a positive real number.
-/

open Real

namespace TheJwkbCoulombPhaseDeflectionFunction

/-- For n > 0 and lam > 0, the deflection function, twice the derivative of the JWKB phase with respect to lam at fixed n, equals 2·arctan(n/lam), the expression for the classical Rutherford deflection angle. -/
theorem twice_deriv_jwkb_phase_eq_two_arctan (n lam : ℝ) (hn : 0 < n) (hlam : 0 < lam) :
    2 * deriv (fun lam ↦ n / 2 * log (lam ^ 2 + n ^ 2) + lam * arctan (n / lam) - n) lam = 2 * arctan (n / lam) := by
  have hder : HasDerivAt (fun lam ↦ n / 2 * log (lam ^ 2 + n ^ 2) + lam * arctan (n / lam) - n) _ lam :=
    ((((((hasDerivAt_id' _).fun_pow 2).add_const (n ^ 2)).log (by positivity)).const_mul (n / 2)).fun_add ((hasDerivAt_id' _).fun_mul ((hasDerivAt_const _ n).fun_div (hasDerivAt_id' _) (by positivity)).arctan)).sub_const n
  rw [hder.deriv]
  field_simp
  ring

/-- For positive xx ≠ 1, the weights 4/(xx² − 1) and −2/(xx − 1) of the two Binet integrals add up to −2/(xx + 1). -/
theorem binet_weights_combine (xx : ℝ) (hxx : 0 < xx) (hne : xx ^ 2 - 1 ≠ 0) (hne1 : xx - 1 ≠ 0) :
    4 / (xx ^ 2 - 1) - 2 / (xx - 1) = (-2) / (xx + 1) := by
  field_simp
  ring

/-- For positive real t and zz, the arctangent integrand zz/(zz² + t²) equals the two terms 1/zz − t²/zz³ plus the remainder t⁴/(zz³·(zz² + t²)). -/
theorem arctan_integrand_eq_two_terms_add_remainder (t zz : ℝ) (ht : 0 < t) (hzz : 0 < zz) :
    zz / (zz ^ 2 + t ^ 2) = 1 / zz - t ^ 2 / zz ^ 3 + t ^ 4 / (zz ^ 3 * (zz ^ 2 + t ^ 2)) := by
  field_simp
  ring

end TheJwkbCoulombPhaseDeflectionFunction
